import Mathlib

/-!
# Force balance for misfit dislocations in InGaN on GaN

A coherent InGaN layer on c-plane GaN is strained equally in both in-plane directions, with a stress-free surface. Layer and substrate are treated as one isotropic elastic medium with C₁₂ = C₁₁ − 2C₄₄. Slip on (112̄2) with Burgers vector ⅓[1̄1̄23] lays down misfit dislocations along [11̄00]; lattice friction is ignored.

sM is the elastic constant C₁₁, sG the shear modulus G = C₄₄, and sn Poisson's ratio ν. sa is the in-plane lattice parameter a, sb the length b of the Burgers vector, and sf the magnitude f of the in-plane elastic strain. sal is the angle α between Burgers vector and misfit line, slam the angle λ between Burgers vector and the in-plane normal to that line. sL stands for the factor L = ln(h/b) + 1 at layer thickness h, but enters as an independent positive number.
-/

open Real

namespace ForceBalanceForMisfitDislocationsIn

/-- The biaxial modulus C₁₁ + C₁₂ − 2C₁₂²/C₁₁ of an isotropic medium equals 2G(1 + ν)/(1 − ν), with C₁₂ and ν expressed through C₁₁ and G. -/
theorem biaxial_modulus_eq_shear_poisson_form (sG sM : ℝ) (hsG : 0 < sG) (hsM : 0 < sM) (hne : 1 - (sM - 2 * sG) / (2 * (sM - sG)) ≠ 0)
    (hne1 : 2 * (sM - sG) ≠ 0) :
    sM + (sM - 2 * sG) - 2 * (sM - 2 * sG) ^ 2 / sM = 2 * sG * (1 + (sM - 2 * sG) / (2 * (sM - sG))) / (1 - (sM - 2 * sG) / (2 * (sM - sG))) := by
  grind

/-- The lattice vector along the misfit line [11̄00] and the in-plane part of the Burgers vector ⅓[1̄1̄23] have zero scalar product, written in Cartesian components. -/
theorem misfit_line_perp_inplane_burgers (sa : ℝ) (hsa : 0 < sa) :
    3 * sa / 2 * ((-sa) / 2) + (-√3) * sa / 2 * ((-√3) * sa / 2) = 0 := by
  field_simp
  rw [Real.sq_sqrt (by positivity)]
  ring

/-- For a given value of L, at the thickness b(1 − ν cos²α)L/[8πf(1 + ν) cos λ] the driving force on the threading arm equals the retarding force from the misfit dislocation's line energy. -/
theorem driving_force_eq_line_tension_at_thickness (sG sb sf sL sal slam sn : ℝ) (hsG : 0 < sG) (hsb : 0 < sb) (hsf : 0 < sf) (hsL : 0 < sL)
    (hsal : 0 < sal) (hslam : 0 < slam) (hsn : 0 < sn) (hne : 1 - sn ≠ 0)
    (hne1 : 8 * π * sf * (1 + sn) * cos slam ≠ 0) (hne2 : 4 * π * (1 - sn) ≠ 0) :
    2 * sG * sf * (1 + sn) / (1 - sn) * (sb * (1 - sn * (cos sal) ^ 2) * sL / (8 * π * sf * (1 + sn) * cos slam)) * sb * cos slam = sG * sb ^ 2 * (1 - sn * (cos sal) ^ 2) * sL / (4 * π * (1 - sn)) := by
  grind

end ForceBalanceForMisfitDislocationsIn
